import Mathlib

/-!
# Johnson-noise thermometer: delivered noise power and calibration offset

A Johnson-noise thermometer finds the electron temperature Ts of a conductor from its noise power. The electrons are in equilibrium, carry no bias current, and act as a resistor Rs matched to an amplifier of input impedance Rs. In the classical band, Nyquist's law gives the one-sided open-circuit voltage spectral density 4·ks·Ts·Rs, where ks is Boltzmann's constant. The amplifier has constant power gain Gs over the bandwidth b and adds uncorrelated noise with input-referred noise temperature Tns, so the mean output power is Gs·ks·(Ts + Tns)·b. The temperature reading is the measured power divided by (assumed gain)·ks·b, minus the assumed noise temperature. The assumed values are Gs·(1 + gs) and Tns + ds: gs is the relative gain error and ds the noise-temperature error. All these quantities are taken positive. The variable x is the relative gain error when it is varied about zero.
-/

open Real

namespace JohnsonNoiseThermometerDeliveredNoisePower

/-- When the mean output power is converted to a temperature using the gain Gs·(1 + gs) and the noise temperature Tns + ds, the result minus the true temperature Ts is −(Ts + Tns)·gs/(1 + gs) − ds. -/
theorem mean_reading_offset_from_calibration_errors (b Ts Tns Gs ks gs ds : ℝ) (hb : 0 < b) (hTs : 0 < Ts) (hTns : 0 < Tns) (hGs : 0 < Gs)
    (hks : 0 < ks) (hgs : 0 < gs) (hds : 0 < ds) :
    Gs * ks * (Ts + Tns) * b / (Gs * (1 + gs) * ks * b) - (Tns + ds) - Ts = (-(Ts + Tns)) * gs / (1 + gs) - ds := by
  field_simp
  ring

/-- With the noise temperature known exactly, the offset of the mean reading, (Ts + Tns)/(1 + x) − Tns − Ts, has the derivative −(Ts + Tns) with respect to the relative gain error x at x = 0. -/
theorem offset_derivative_at_zero_gain_error (Ts Tns : ℝ) (hTs : 0 < Ts) (hTns : 0 < Tns) :
    deriv (fun x ↦ (Ts + Tns) / (1 + x) - Tns - Ts) 0 = -(Ts + Tns) := by
  have hder : HasDerivAt (fun x ↦ (Ts + Tns) / (1 + x) - Tns - Ts) _ 0 :=
    (((hasDerivAt_const _ (Ts + Tns)).fun_div ((hasDerivAt_id' _).const_add 1) (by positivity)).sub_const Tns).sub_const Ts
  rw [hder.deriv]
  ring

end JohnsonNoiseThermometerDeliveredNoisePower
